import Mathlib

/-!
# Electron reflection at the faces of a metal film and the effect of an overlayer

A metal film, 0<z<D, carries current parallel to its faces. Electrons obey the linearised Boltzmann equation with mean free path L; u is the magnitude of their direction cosine along z. psiP and psiM are the responses to the field, relative to bulk, of electrons moving towards z=D and z=0 respectively; s is the response missing just after leaving a face. The faces z=0 and z=D reflect specularly with probabilities p and q, otherwise diffusely. These boundary conditions fix s as Aw for psiP and Bw for psiM; w stands for exp(−D/(L·u)), the probability of crossing the film unscattered. Ssum is the combined missing response: the faces reduce the sheet conductance in proportion to the integral of u(1−u²)(1−w)·Ssum over u from 0 to 1. An electrically inert overlayer on the face z=0 changes p from pa to pb.
-/

open Real

namespace ElectronReflectionAtTheFacesOf

/-- For electrons moving towards z = D, the response psiP = 1 − s·exp(−z/(L·u)) satisfies the kinetic equation L·u·∂psiP/∂z + psiP = 1. -/
theorem forward_response_solves_kinetic_equation (u z L s psiP : ℝ) (hu : 0 < u) (hz : 0 < z) (hL : 0 < L) (hs : 0 < s)
    (epsiP : psiP = 1 - s * exp ((-z) / (L * u))) :
    L * u * deriv (fun z ↦ 1 - s * exp ((-z) / (L * u))) z + psiP = 1 := by
  subst epsiP
  have hder : HasDerivAt (fun z ↦ 1 - s * exp ((-z) / (L * u))) _ z :=
    (((hasDerivAt_id' _).fun_neg.div_const (L * u)).exp.const_mul s).const_sub 1
  rw [hder.deriv]
  field_simp
  ring

/-- For electrons moving towards z = 0, the response psiM = 1 − s·exp(−(D − z)/(L·u)) satisfies the kinetic equation −L·u·∂psiM/∂z + psiM = 1. -/
theorem backward_response_solves_kinetic_equation (u z L D s psiM : ℝ) (hu : 0 < u) (hz : 0 < z) (hL : 0 < L) (hD : 0 < D) (hs : 0 < s)
    (epsiM : psiM = 1 - s * exp ((-(D - z)) / (L * u))) :
    (-L) * u * deriv (fun z ↦ 1 - s * exp ((-(D - z)) / (L * u))) z + psiM = 1 := by
  subst epsiM
  have hder : HasDerivAt (fun z ↦ 1 - s * exp ((-(D - z)) / (L * u))) _ z :=
    ((((hasDerivAt_id' _).const_sub D).fun_neg.div_const (L * u)).exp.const_mul s).const_sub 1
  rw [hder.deriv]
  field_simp
  ring

/-- The missing responses at the two faces, Aw = (1 − p + p(1 − q)w)/(1 − pqw²) and Bw = (1 − q + q(1 − p)w)/(1 − pqw²), add up to Ssum = (2 − p − q + (p + q − 2pq)w)/(1 − pqw²). -/
theorem sum_of_missing_responses_at_both_faces (p q w Aw Bw Ssum : ℝ) (hp : 0 < p) (hq : 0 < q) (hw : 0 < w)
    (hne : 1 - p * q * w ^ 2 ≠ 0)
    (eAw : Aw = (1 - p + p * (1 - q) * w) / (1 - p * q * w ^ 2))
    (eBw : Bw = (1 - q + q * (1 - p) * w) / (1 - p * q * w ^ 2))
    (eSsum : Ssum = (2 - p - q + (p + q - 2 * p * q) * w) / (1 - p * q * w ^ 2)) :
    Aw + Bw = Ssum := by
  subst eSsum eBw eAw
  ring

/-- At fixed q and w, the combined missing response Ssum at p = pa minus its value at p = pb equals (pb − pa)(1 − w)(1 + qw)²/((1 − pa·qw²)(1 − pb·qw²)). -/
theorem difference_of_combined_missing_response_factorises (q w pa pb : ℝ) (hq : 0 < q) (hw : 0 < w) (hpa : 0 < pa) (hpb : 0 < pb)
    (hne : 1 - pa * q * w ^ 2 ≠ 0) (hne1 : 1 - pb * q * w ^ 2 ≠ 0)
    (hne2 : (1 - pa * q * w ^ 2) * (1 - pb * q * w ^ 2) ≠ 0) :
    (2 - pa - q + (pa + q - 2 * pa * q) * w) / (1 - pa * q * w ^ 2) - (2 - pb - q + (pb + q - 2 * pb * q) * w) / (1 - pb * q * w ^ 2) = (pb - pa) * (1 - w) * (1 + q * w) ^ 2 / ((1 - pa * q * w ^ 2) * (1 - pb * q * w ^ 2)) := by
  grind

end ElectronReflectionAtTheFacesOf
